import Mathlib

/-!
# The best pore radius for a heat-pipe wick that lifts liquid against gravity

A steady heat pipe lifts fully wetting liquid (surface tension sg, density rho, viscosity mu, specific latent heat hf) through height Hs against gravitational acceleration gs, by Darcy flow in a wick of cross-section Aw, pore radius r and permeability cs·r² (cs constant). Lf is the adiabatic length plus half the condenser and evaporator lengths. Capillary pressure vanishes at the bottom and cannot exceed the suction 2·sg/r. With uniform vapour pressure, the limiting heat load is Q(r) = cs·rho·Aw·hf/(mu·Lf)·(2·sg·r − rho·gs·Hs·r²), peaking at r_opt = sg/(rho·gs·Hs) with value Q_max. H0 is a design height, and xx = r/r_opt.

With vapour friction and weight included, Rs is the vapour's frictional pressure gradient per unit mass flow, dl = 1 − (vapour density)/rho, r₁ = r_opt/dl, ww = r/r₁, and bb = Rs·rho·cs·r₁²·Aw/mu is the vapour-to-liquid resistance ratio at r₁. All variables are positive.
-/

open Real

namespace TheBestPoreRadiusForA

/-- At the load Q(r), the frictional pressure drop in the wick plus the pressure rho·gs·Hs of the liquid column equals the suction 2·sg/r. -/
theorem friction_plus_column_eq_suction_at_limit (r sg rho mu gs Hs Aw hf Lf cs : ℝ) (hr : 0 < r) (hsg : 0 < sg) (hrho : 0 < rho)
    (hmu : 0 < mu) (hgs : 0 < gs) (hHs : 0 < Hs) (hAw : 0 < Aw) (hhf : 0 < hf) (hLf : 0 < Lf)
    (hcs : 0 < cs) :
    mu * Lf * (cs * rho * Aw * hf / (mu * Lf) * (2 * sg * r - rho * gs * Hs * r ^ 2)) / (rho * cs * r ^ 2 * Aw * hf) + rho * gs * Hs = 2 * sg / r := by
  field_simp
  ring

/-- The factor 2·sg·r − rho·gs·Hs·r² of the limiting load has the derivative 2·(sg − rho·gs·Hs·r) with respect to the pore radius r. -/
theorem deriv_of_radius_factor_of_limit (r sg rho gs Hs : ℝ) (hr : 0 < r) (hsg : 0 < sg) (hrho : 0 < rho) (hgs : 0 < gs)
    (hHs : 0 < Hs) :
    deriv (fun r ↦ 2 * sg * r - rho * gs * Hs * r ^ 2) r = 2 * (sg - rho * gs * Hs * r) := by
  have hder : HasDerivAt (fun r ↦ 2 * sg * r - rho * gs * Hs * r ^ 2) _ r :=
    ((hasDerivAt_id' _).const_mul (2 * sg)).fun_sub (((hasDerivAt_id' _).fun_pow 2).const_mul (rho * gs * Hs))
  rw [hder.deriv]
  ring

/-- At the radius r_opt = sg/(rho·gs·Hs), the limiting load equals Q_max = cs·Aw·hf·sg²/(mu·Lf·gs·Hs). -/
theorem limit_at_optimal_radius (sg rho mu gs Hs Aw hf Lf cs : ℝ) (hsg : 0 < sg) (hrho : 0 < rho) (hmu : 0 < mu)
    (hgs : 0 < gs) (hHs : 0 < Hs) (hAw : 0 < Aw) (hhf : 0 < hf) (hLf : 0 < Lf) (hcs : 0 < cs) :
    cs * rho * Aw * hf / (mu * Lf) * (2 * sg * (sg / (rho * gs * Hs)) - rho * gs * Hs * (sg / (rho * gs * Hs)) ^ 2) = cs * Aw * hf * sg ^ 2 / (mu * Lf * gs * Hs) := by
  field_simp
  ring

/-- At the radius r_opt, the suction is twice the pressure rho·gs·Hs of the liquid column. -/
theorem suction_at_optimal_radius_eq_twice_column_pressure (sg rho gs Hs : ℝ) (hsg : 0 < sg) (hrho : 0 < rho) (hgs : 0 < gs) (hHs : 0 < Hs) :
    2 * sg / (sg / (rho * gs * Hs)) = 2 * rho * gs * Hs := by
  field_simp

/-- At the pore radius xx·r_opt, the limiting load equals Q_max·(1 − (xx − 1)²). -/
theorem limit_as_parabola_in_relative_radius (sg rho mu gs Hs Aw hf Lf cs xx : ℝ) (hsg : 0 < sg) (hrho : 0 < rho) (hmu : 0 < mu)
    (hgs : 0 < gs) (hHs : 0 < Hs) (hAw : 0 < Aw) (hhf : 0 < hf) (hLf : 0 < Lf) (hcs : 0 < cs)
    (hxx : 0 < xx) :
    cs * rho * Aw * hf / (mu * Lf) * (2 * sg * (xx * sg / (rho * gs * Hs)) - rho * gs * Hs * (xx * sg / (rho * gs * Hs)) ^ 2) = cs * Aw * hf * sg ^ 2 / (mu * Lf * gs * Hs) * (1 - (xx - 1) ^ 2) := by
  field_simp
  ring

/-- For the pore radius sg/(rho·gs·H0), chosen for the height H0, the expression for the limiting load at height Hs equals its value at height H0 times 2 − Hs/H0. -/
theorem limit_at_height_other_than_design_height (sg rho mu gs Hs H0 Aw hf Lf cs : ℝ) (hsg : 0 < sg) (hrho : 0 < rho) (hmu : 0 < mu)
    (hgs : 0 < gs) (hHs : 0 < Hs) (hH0 : 0 < H0) (hAw : 0 < Aw) (hhf : 0 < hf) (hLf : 0 < Lf)
    (hcs : 0 < cs) :
    cs * rho * Aw * hf / (mu * Lf) * (2 * sg * (sg / (rho * gs * H0)) - rho * gs * Hs * (sg / (rho * gs * H0)) ^ 2) = cs * Aw * hf * sg ^ 2 / (mu * Lf * gs * H0) * (2 - Hs / H0) := by
  field_simp

/-- With vapour friction and weight included, the limiting load given by the pressure balance at the pore radius ww·r₁ equals (Q_max/dl)·(2·ww − ww²)/(1 + bb·ww²), with Q_max and bb written out. -/
theorem limit_with_vapour_in_scaled_radius (sg rho mu gs Hs Aw hf Lf cs ww dl Rs : ℝ) (hsg : 0 < sg) (hrho : 0 < rho) (hmu : 0 < mu)
    (hgs : 0 < gs) (hHs : 0 < Hs) (hAw : 0 < Aw) (hhf : 0 < hf) (hLf : 0 < Lf) (hcs : 0 < cs)
    (hww : 0 < ww) (hdl : 0 < dl) (hRs : 0 < Rs) :
    hf * (2 * sg / (ww * sg / (dl * rho * gs * Hs)) - dl * rho * gs * Hs) / (Lf * (mu / (rho * cs * (ww * sg / (dl * rho * gs * Hs)) ^ 2 * Aw) + Rs)) = cs * Aw * hf * sg ^ 2 / (mu * Lf * gs * Hs * dl) * (2 * ww - ww ^ 2) / (1 + Rs * rho * cs * (sg / (dl * rho * gs * Hs)) ^ 2 * Aw / mu * ww ^ 2) := by
  field_simp

/-- The scaled radius w₀ = 2/(1 + √(1 + 4·bb)) satisfies w₀ + bb·w₀² = 1, the equation for a stationary point of the limiting load with the vapour included. -/
theorem scaled_radius_solves_stationarity_equation (bb : ℝ) (hbb : 0 < bb) :
    2 / (1 + √(1 + 4 * bb)) + bb * (2 / (1 + √(1 + 4 * bb))) ^ 2 = 1 := by
  grind

/-- At ww = w₀ = 2/(1 + √(1 + 4·bb)), the load factor (2·ww − ww²)/(1 + bb·ww²) equals w₀ itself. -/
theorem load_factor_at_stationary_radius_eq_scaled_radius (bb : ℝ) (hbb : 0 < bb) :
    (2 * (2 / (1 + √(1 + 4 * bb))) - (2 / (1 + √(1 + 4 * bb))) ^ 2) / (1 + bb * (2 / (1 + √(1 + 4 * bb))) ^ 2) = 2 / (1 + √(1 + 4 * bb)) := by
  grind

end TheBestPoreRadiusForA
